import Mathlib

/-!
# Parasitic gate capacitance as an added channel length in a velocity-saturated transistor

In a field-effect transistor whose channel electrons all move at the constant velocity vs, without series resistance or gate leakage, the cutoff frequency (where the low-frequency asymptote of the short-circuit current gain reaches one) is f_T = vs/(2π(Ls + Lq)). This formula is taken as given. Ls is the channel length. The added length Lq is the constant parasitic gate-to-source plus gate-to-drain capacitance per width, divided by the oxide capacitance per area. Two devices sharing vs and Lq have channel lengths La and La + Lb; each has the delay 1/(2πf_T) = (channel length + Lq)/vs.

The fringe field at a gate edge is modelled by a right-angled conducting wedge with potential 2·Vg·arctan(y/x)/π. Vg is the voltage between gate sidewall and silicon, x the distance from the sidewall's plane, and y the height above the silicon.
-/

open Real

namespace ParasiticGateCapacitanceAsAnAdded

/-- At fixed velocity and added length, the logarithmic sensitivity of the cutoff frequency to shortening the channel, −Ls·∂(ln f_T)/∂Ls, equals Ls/(Ls + Lq). -/
theorem cutoff_frequency_log_sensitivity_to_channel_length (vs Ls Lq : ℝ) (hvs : 0 < vs) (hLs : 0 < Ls) (hLq : 0 < Lq) :
    (-Ls) * deriv (fun Ls ↦ log (vs / (2 * π * (Ls + Lq)))) Ls = Ls / (Ls + Lq) := by
  have hder : HasDerivAt (fun Ls ↦ log (vs / (2 * π * (Ls + Lq)))) _ Ls :=
    ((hasDerivAt_const _ vs).fun_div (((hasDerivAt_id' _).add_const Lq).const_mul (2 * π)) (by positivity)).log (by positivity)
  rw [hder.deriv]
  field_simp
  ring

/-- The difference Lb of the two channel lengths, divided by the difference of the two delays, equals the electron velocity vs. -/
theorem velocity_from_two_delays (vs Lq La Lb : ℝ) (hvs : 0 < vs) (hLq : 0 < Lq) (hLa : 0 < La) (hLb : 0 < Lb)
    (hne : (La + Lb + Lq) / vs - (La + Lq) / vs ≠ 0) :
    Lb / ((La + Lb + Lq) / vs - (La + Lq) / vs) = vs := by
  grind

/-- For two devices with channel lengths L₁ = La and L₂ = La + Lb and delays T₁ and T₂, the quotient (L₂T₁ − L₁T₂)/(T₂ − T₁) equals the added length Lq. -/
theorem added_length_from_two_delays (vs Lq La Lb : ℝ) (hvs : 0 < vs) (hLq : 0 < Lq) (hLa : 0 < La) (hLb : 0 < Lb)
    (hne : (La + Lb + Lq) / vs - (La + Lq) / vs ≠ 0) :
    ((La + Lb) * (La + Lq) / vs - La * (La + Lb + Lq) / vs) / ((La + Lb + Lq) / vs - (La + Lq) / vs) = Lq := by
  grind

/-- For x, y > 0, the squared gradient of the wedge potential, which is the squared magnitude of the fringe field, equals 4Vg²/(π²(x² + y²)). -/
theorem wedge_fringe_field_magnitude_squared (x y Vg : ℝ) (hx : 0 < x) (hy : 0 < y) (hVg : 0 < Vg) :
    (deriv (fun x ↦ 2 * Vg * arctan (y / x) / π) x) ^ 2 + (deriv (fun y ↦ 2 * Vg * arctan (y / x) / π) y) ^ 2 = 4 * Vg ^ 2 / (π ^ 2 * (x ^ 2 + y ^ 2)) := by
  have hder1 : HasDerivAt (fun x ↦ 2 * Vg * arctan (y / x) / π) _ x :=
    (((hasDerivAt_const _ y).fun_div (hasDerivAt_id' _) (by positivity)).arctan.const_mul (2 * Vg)).div_const π
  have hder2 : HasDerivAt (fun y ↦ 2 * Vg * arctan (y / x) / π) _ y :=
    (((hasDerivAt_id' _).div_const x).arctan.const_mul (2 * Vg)).div_const π
  rw [hder1.deriv, hder2.deriv]
  field_simp
  ring

end ParasiticGateCapacitanceAsAnAdded
